import Mathlib

/-!
# Dispersion parameters of a silicon nitride index model from three readings

The refractive index of silicon nitride in its transparency window is modelled as n(ω) = n₀ + aω² − b/ω², with positive n₀, a, b. The wavenumber is k = ωn/c. Throughout, k0 is n₀. In the group-index theorem, w is the angular frequency ω, ka is a and kb is b.

The readings up, mid, low are the indices at squared frequencies sωᵣ², ωᵣ², ωᵣ²/s, where ωᵣ is the middle frequency and sy is the positive ratio s. In theorems on these readings, ka is A = aωᵣ² and kb is B = b/ωᵣ². Define P = (s+1)·mid − s·low − up, Q = s·up + low − (s+1)·mid and K = (s−1)(s²−1).

In the calibration theorems, x1, x2, x3 are arbitrary positive readings replacing up, mid, low; a fault turns each reading x into al + ga·x, with positive offset al and gain ga.
-/

open Real

namespace DispersionParametersOfASiliconNitride

/-- At positive frequency, the group index, the derivative of ck = ωn(ω) with respect to ω, equals n₀ + 3aω² + b/ω². -/
theorem group_index_of_three_term_model (w ka kb k0 : ℝ) (hw : 0 < w) (hka : 0 < ka) (hkb : 0 < kb) (hk0 : 0 < k0) :
    deriv (fun w ↦ w * (k0 + ka * w ^ 2 - kb / w ^ 2)) w = k0 + 3 * ka * w ^ 2 + kb / w ^ 2 := by
  have hder : HasDerivAt (fun w ↦ w * (k0 + ka * w ^ 2 - kb / w ^ 2)) _ w :=
    (hasDerivAt_id' _).fun_mul (((((hasDerivAt_id' _).fun_pow 2).const_mul ka).const_add k0).fun_sub ((hasDerivAt_const _ kb).fun_div ((hasDerivAt_id' _).fun_pow 2) (by positivity)))
  rw [hder.deriv]
  field_simp
  ring

/-- If the three readings follow the model and K ≠ 0, the dimensionless electronic parameter is A = sQ/K. -/
theorem electronic_parameter_from_three_readings (ka kb k0 sy low mid up : ℝ) (hka : 0 < ka) (hkb : 0 < kb) (hk0 : 0 < k0) (hsy : 0 < sy)
    (hne : (sy - 1) * (sy ^ 2 - 1) ≠ 0) (elow : low = k0 + ka / sy - kb * sy)
    (emid : mid = k0 + ka - kb) (eup : up = k0 + ka * sy - kb / sy) :
    sy * (sy * up + low - (sy + 1) * mid) / ((sy - 1) * (sy ^ 2 - 1)) = ka := by
  subst eup emid elow
  grind

/-- If the three readings follow the model and K ≠ 0, the dimensionless vibrational parameter is B = sP/K. -/
theorem vibrational_parameter_from_three_readings (ka kb k0 sy low mid up : ℝ) (hka : 0 < ka) (hkb : 0 < kb) (hk0 : 0 < k0) (hsy : 0 < sy)
    (hne : (sy - 1) * (sy ^ 2 - 1) ≠ 0) (elow : low = k0 + ka / sy - kb * sy)
    (emid : mid = k0 + ka - kb) (eup : up = k0 + ka * sy - kb / sy) :
    sy * ((sy + 1) * mid - sy * low - up) / ((sy - 1) * (sy ^ 2 - 1)) = kb := by
  subst eup emid elow
  grind

/-- If the three readings follow the model and s ≠ 1, the constant term of the index is n₀ = mid + s(2·mid − up − low)/(s−1)². -/
theorem constant_term_from_three_readings (ka kb k0 sy low mid up : ℝ) (hka : 0 < ka) (hkb : 0 < kb) (hk0 : 0 < k0) (hsy : 0 < sy)
    (hne : (sy - 1) ^ 2 ≠ 0) (elow : low = k0 + ka / sy - kb * sy)
    (emid : mid = k0 + ka - kb) (eup : up = k0 + ka * sy - kb / sy) :
    mid + sy * (2 * mid - up - low) / (sy - 1) ^ 2 = k0 := by
  subst eup emid elow
  grind

/-- When all three readings share the same offset and gain, the offset drops out of the combination P, and P is multiplied by the gain. -/
theorem calibration_fault_scales_p_by_gain (sy x1 x2 x3 al ga : ℝ) (hsy : 0 < sy) (hx1 : 0 < x1) (hx2 : 0 < x2) (hx3 : 0 < x3)
    (hal : 0 < al) (hga : 0 < ga) :
    (sy + 1) * (al + ga * x2) - sy * (al + ga * x3) - (al + ga * x1) = ga * ((sy + 1) * x2 - sy * x3 - x1) := by
  ring

/-- When all three readings share the same offset and gain, the offset drops out of the combination Q, and Q is multiplied by the gain. -/
theorem calibration_fault_scales_q_by_gain (sy x1 x2 x3 al ga : ℝ) (hsy : 0 < sy) (hx1 : 0 < x1) (hx2 : 0 < x2) (hx3 : 0 < x3)
    (hal : 0 < al) (hga : 0 < ga) :
    sy * (al + ga * x1) + (al + ga * x3) - (sy + 1) * (al + ga * x2) = ga * (sy * x1 + x3 - (sy + 1) * x2) := by
  ring

end DispersionParametersOfASiliconNitride
